import Mathlib

/-!
# Missing mass of a swollen resist film on a quartz microbalance

A homogeneous viscoelastic resist film on a quartz crystal is sheared without slip under a Newtonian developer. The angular frequency is w; the developer has density rls and viscosity es. The swollen film has thickness d, density rs, areal mass m = rs·d and shear compliance Jp − i·Jpp. Unswollen, it is rigid, with thickness d0 and density rs0. On swelling, volumes add and no polymer leaves, so m = rs0·d0 + rls·(d − d0).

The shifts Δf of frequency and ΔΓ of half bandwidth refer to the bare crystal in developer, and C is the Sauerbrey mass sensitivity. The following results, first order in thickness, are taken as premises: the apparent mass is −Δf/C = m·(1 − w·rls·es·Jpp/rs), and ΔΓ/C = m·w·rls·es·Jp/rs. The missing mass, true minus apparent, is thus w·rls·es·d·Jpp.
-/

open Real

namespace MissingMassOfASwollenResist

/-- For a film with the developer's own density rls and loss compliance 1/(w·es), the first-order ratio of apparent to true mass is zero. -/
theorem apparent_mass_factor_vanishes_for_liquid_film (w rls es : ℝ) (hw : 0 < w) (hrls : 0 < rls) (hes : 0 < es) :
    1 - w * rls * es * (1 / (w * es)) / rls = 0 := by
  field_simp
  ring

/-- The first-order apparent uptake, which is the swollen film's areal mass minus the missing mass and the unswollen areal mass, equals rls·d·(1 − d0/d − w·es·Jpp). Here d0/d is the polymer volume fraction. -/
theorem apparent_uptake_of_swollen_film (d w rls es Jpp d0 rs0 : ℝ) (hd : 0 < d) (hw : 0 < w) (hrls : 0 < rls) (hes : 0 < es)
    (hJpp : 0 < Jpp) (hd0 : 0 < d0) (hrs0 : 0 < rs0) :
    rs0 * d0 + rls * (d - d0) - w * rls * es * d * Jpp - rs0 * d0 = rls * d * (1 - d0 / d - w * es * Jpp) := by
  field_simp
  ring

/-- With the first-order expressions for both shifts, the apparent mass −Δf/C plus Jpp/Jp times ΔΓ/C equals the true areal mass rs·d. -/
theorem true_mass_eq_apparent_mass_add_bandwidth_term (d w rs rls es Jp Jpp : ℝ) (hd : 0 < d) (hw : 0 < w) (hrs : 0 < rs) (hrls : 0 < rls)
    (hes : 0 < es) (hJp : 0 < Jp) (hJpp : 0 < Jpp) :
    rs * d * (1 - w * rls * es * Jpp / rs) + Jpp / Jp * rs * d * w * rls * es * Jp / rs = rs * d := by
  field_simp
  ring

end MissingMassOfASwollenResist
